import Mathlib

/-!
# Stop-layer loss in the thinning of a silicon image sensor

A heavily doped silicon layer is etched off a lightly doped stop layer. Two sites etch vertically and independently: a thin, fast one with doped-layer thickness Hx and rate v(1 + ux), and a thick, slow one with thickness Hx + Tx and rate v(1 − ux). Here v is the midpoint of the rate range, and ux < 1 is the half-width of that range divided by v. The exposed stop layer etches at the uniform rate v/Sx, where Sx is the selectivity. The loss is the stop-layer thickness removed at the thin, fast site by the time the thick, slow site clears: ((Hx + Tx)/(1 − ux) − Hx/(1 + ux))/Sx. The factor ex scales Tx and ux together. For comparison, a local stop-layer rate is also considered, equal to the site's own doped-layer rate divided by Sx.
-/

open Real

namespace StopLayerLossInTheThinning

/-- The loss multiplied by the selectivity, (Hx + Tx)/(1 − ux) − Hx/(1 + ux), equals (Tx(1 + ux) + 2·ux·Hx)/(1 − ux²). -/
theorem selectivity_times_loss_over_common_denominator (Hx Tx ux : ℝ) (hHx : 0 < Hx) (hTx : 0 < Tx) (hux : 0 < ux) (hne : 1 - ux ≠ 0)
    (hne1 : 1 - ux ^ 2 ≠ 0) :
    (Hx + Tx) / (1 - ux) - Hx / (1 + ux) = (Tx * (1 + ux) + 2 * ux * Hx) / (1 - ux ^ 2) := by
  field_simp
  ring

/-- The derivative of the loss with respect to the thickness range Tx is 1/(Sx(1 − ux)). -/
theorem deriv_loss_wrt_thickness_range (Hx Tx Sx ux : ℝ) (hHx : 0 < Hx) (hTx : 0 < Tx) (hSx : 0 < Sx) (hux : 0 < ux)
    (hne : 1 - ux ≠ 0) (hne1 : Sx * (1 - ux) ≠ 0) :
    deriv (fun Tx ↦ ((Hx + Tx) / (1 - ux) - Hx / (1 + ux)) / Sx) Tx = 1 / (Sx * (1 - ux)) := by
  have hder : HasDerivAt (fun Tx ↦ ((Hx + Tx) / (1 - ux) - Hx / (1 + ux)) / Sx) _ Tx :=
    ((((hasDerivAt_id' _).const_add Hx).div_const (1 - ux)).sub_const (Hx / (1 + ux))).div_const Sx
  rw [hder.deriv]
  field_simp

/-- When Tx and ux are both scaled by ex, the derivative of the loss with respect to ex at ex = 0 is (Tx + 2·ux·Hx)/Sx. -/
theorem first_order_loss_in_thickness_and_rate_ranges (Hx Tx Sx ux : ℝ) (hHx : 0 < Hx) (hTx : 0 < Tx) (hSx : 0 < Sx) (hux : 0 < ux)
    (hne : 1 - 0 * ux ≠ 0) (hne1 : 1 + 0 * ux ≠ 0) :
    deriv (fun ex ↦ ((Hx + ex * Tx) / (1 - ex * ux) - Hx / (1 + ex * ux)) / Sx) 0 = (Tx + 2 * ux * Hx) / Sx := by
  have hder : HasDerivAt (fun ex ↦ ((Hx + ex * Tx) / (1 - ex * ux) - Hx / (1 + ex * ux)) / Sx) _ 0 :=
    (((((hasDerivAt_id' _).mul_const Tx).const_add Hx).fun_div (((hasDerivAt_id' _).mul_const ux).const_sub 1) (by positivity)).fun_sub ((hasDerivAt_const _ Hx).fun_div (((hasDerivAt_id' _).mul_const ux).const_add 1) (by positivity))).div_const Sx
  rw [hder.deriv]
  ring

/-- The loss at the thin, fast site with the local stop-layer rate is 1 + ux times the loss with the uniform stop-layer rate. -/
theorem loss_with_local_stop_rate_eq_one_add_u_mul_uniform_loss (Hx Tx Sx ux : ℝ) (hHx : 0 < Hx) (hTx : 0 < Tx) (hSx : 0 < Sx) (hux : 0 < ux)
    (hne : 1 - ux ≠ 0) :
    ((1 + ux) * (Hx + Tx) / (1 - ux) - Hx) / Sx = (1 + ux) * ((Hx + Tx) / (1 - ux) - Hx / (1 + ux)) / Sx := by
  field_simp

end StopLayerLossInTheThinning
